import Mathlib

/-!
# Phosphorus diffusion in a polysilicon film with growing grains

A polysilicon film of thickness w is doped with phosphorus and annealed. Its grains are square columns through the full thickness. Their side is l at the start and √(l² + k·u) at time u, where k is the constant growth rate of the squared side.

Phosphorus is taken to move in depth only along the grain boundaries, with an effective diffusivity equal to the constant a divided by the current grain side. No phosphorus crosses either face. The concentration, averaged over the film plane, is a cosine profile in the depth z, measured from the top face. Its mean value is m, and d is the initial amplitude of the cosine, which decays during the anneal.
-/

open Real

namespace PhosphorusDiffusionInAPolysiliconFilm

/-- The grain side √(l² + k·u) grows in time at the rate k divided by twice the current side. -/
theorem deriv_grain_side_eq_growth_rate_div_two_side (l k u : ℝ) (hl : 0 < l) (hk : 0 < k) (hu : 0 < u) :
    deriv (fun u ↦ √(l ^ 2 + k * u)) u = k / (2 * √(l ^ 2 + k * u)) := by
  have hder : HasDerivAt (fun u ↦ √(l ^ 2 + k * u)) _ u :=
    (((hasDerivAt_id' _).const_mul k).const_add (l ^ 2)).sqrt (by positivity)
  rw [hder.deriv]
  ring

/-- At any time u > 0, the decaying cosine profile of the phosphorus concentration has zero slope in depth at the top face, z = 0. -/
theorem concentration_slope_zero_at_top_face (a l k u w d m : ℝ) (ha : 0 < a) (hl : 0 < l) (hk : 0 < k) (hu : 0 < u) (hw : 0 < w)
    (hd : 0 < d) (hm : 0 < m) :
    deriv (fun z ↦ m + d * exp ((-π ^ 2) * 2 * a * (√(l ^ 2 + k * u) - l) / (k * w ^ 2)) * cos (π * z / w)) 0 = 0 := by
  have hder : HasDerivAt (fun z ↦ m + d * exp ((-π ^ 2) * 2 * a * (√(l ^ 2 + k * u) - l) / (k * w ^ 2)) * cos (π * z / w)) _ 0 :=
    ((((hasDerivAt_id' _).const_mul π).div_const w).cos.const_mul (d * exp ((-π ^ 2) * 2 * a * (√(l ^ 2 + k * u) - l) / (k * w ^ 2)))).const_add m
  rw [hder.deriv]
  norm_num

end PhosphorusDiffusionInAPolysiliconFilm
